import Mathlib

/-!
# Dependence of indium hydroxide solubility on the H⁺ concentration

Solid In(OH)₃, as in a film on InSb, is taken to be in equilibrium with two dissolved species:

In(OH)₃(s) + 3 H⁺ ⇌ In³⁺ + 3 H₂O,
In(OH)₃(s) + H₂O ⇌ In(OH)₄⁻ + H⁺.

The temperature is fixed, and the water activity and all activity coefficients are one. In the theorems, y is the H⁺ concentration, set by a buffer, and a and b are the equilibrium constants of the first and second reaction; all three are positive. The In³⁺ concentration is then a·y³ and the In(OH)₄⁻ concentration is b/y. Their sum S(y) = a·y³ + b/y is the solubility, the total concentration of dissolved indium. Derivatives are taken with respect to y, and y·dS/dy is the derivative of S with respect to ln y.
-/

open Real

namespace DependenceOfIndiumHydroxideSolubilityOn

/-- The derivative of the solubility a·y³ + b/y with respect to the H⁺ concentration y is 3a·y² − b/y². -/
theorem solubility_deriv_wrt_proton_concentration (y a b : ℝ) (hy : 0 < y) (ha : 0 < a) (hb : 0 < b) :
    deriv (fun y ↦ a * y ^ 3 + b / y) y = 3 * a * y ^ 2 - b / y ^ 2 := by
  have hder : HasDerivAt (fun y ↦ a * y ^ 3 + b / y) _ y :=
    (((hasDerivAt_id' _).fun_pow 3).const_mul a).fun_add ((hasDerivAt_const _ b).fun_div (hasDerivAt_id' _) (by positivity))
  rw [hder.deriv]
  ring

/-- The H⁺ concentration y times the derivative of the solubility with respect to y equals 3a·y³ − b/y. This is the sum of the In³⁺ and In(OH)₄⁻ concentrations weighted by their charge numbers, +3 and −1. -/
theorem proton_concentration_mul_solubility_deriv_eq_charge_weighted_sum (y a b : ℝ) (hy : 0 < y) (ha : 0 < a) (hb : 0 < b) :
    y * deriv (fun y ↦ a * y ^ 3 + b / y) y = 3 * a * y ^ 3 - b / y := by
  have hder : HasDerivAt (fun y ↦ a * y ^ 3 + b / y) _ y :=
    (((hasDerivAt_id' _).fun_pow 3).const_mul a).fun_add ((hasDerivAt_const _ b).fun_div (hasDerivAt_id' _) (by positivity))
  rw [hder.deriv]
  field_simp
  ring

end DependenceOfIndiumHydroxideSolubilityOn
